import Mathlib

/-!
# Porosity and skeleton index of a porous film from two ellipsometric readings

A rigid, transparent, isotropic porous film is measured by ellipsometry with its open pores empty, then filled with a liquid. In the Lorentz local-field model the quantity B = (n² − 1)/(n² + 2), with n the refractive index, adds by volume fraction, and empty pores contribute zero. The symbol x is the sum of number density times polarisability over the constituents, divided by ε₀.

bE, bF and bL are the values of B for the empty film, the filled film and the liquid. If all pores are open, Psym = (bF − bE)/bL is the porosity, Ssym = bE/(1 − Psym) is the skeleton's B, and rsym = Ssym/bL.

If there are also closed, empty pores, p and q are the open and closed pore fractions of the film volume, and s is the skeleton's B.
-/

open Real

namespace PorosityAndSkeletonIndexOfA

/-- If the squared refractive index is n² = 1 + x/(1 − x/3), then (n² − 1)/(n² + 2) equals x/3. -/
theorem lorentz_lorenz_from_local_field_index (x : ℝ) (hx : 0 < x) (hne : 1 + x / (1 - x / 3) + 2 ≠ 0) (hne1 : 1 - x / 3 ≠ 0) :
    (1 + x / (1 - x / 3) - 1) / (1 + x / (1 - x / 3) + 2) = x / 3 := by
  grind

/-- For a film that also has closed, empty pores, the filled-film value of B minus the empty-film value, divided by the liquid's value, equals the open porosity p. -/
theorem open_porosity_formula_with_closed_pores (bL p q s : ℝ) (hbL : 0 < bL) (hp : 0 < p) (hq : 0 < q) (hs : 0 < s) :
    ((1 - p - q) * s + p * bL - (1 - p - q) * s) / bL = p := by
  field_simp
  ring

end PorosityAndSkeletonIndexOfA
